import Mathlib

/-!
# Two rings in series as a model of a Corbino annulus

A flat conducting annulus of thickness th has inner radius ra and outer radius rbs = ra·exp(Ls), so Ls is the natural logarithm of the radius ratio. Current flows radially between contacts at the two radii. A cut at the geometric mean of the radii, √(ra·rbs), divides the annulus into an inner ring of volume V1s and an outer ring of volume V2s; Vs is the volume of the whole annulus. At uniform resistivity the two rings have equal resistances and are in series. p1 and p2 are the resistances of the two rings; p1 is varied while p2 stays fixed, and the derivative with respect to p1 is taken at p1 = p2.
-/

open Real

namespace TwoRingsInSeriesAsA

/-- The volumes of the inner and outer rings add up to the volume of the whole annulus. -/
theorem ring_volumes_add_to_annulus_volume (ra Ls th rbs V1s V2s Vs : ℝ) (hra : 0 < ra) (hLs : 0 < Ls) (hth : 0 < th)
    (erbs : rbs = ra * exp Ls) (eV1s : V1s = π * th * ra * (rbs - ra))
    (eV2s : V2s = π * th * rbs * (rbs - ra)) (eVs : Vs = π * th * (rbs ^ 2 - ra ^ 2)) :
    V1s + V2s = Vs := by
  subst eVs eV2s eV1s erbs
  ring

/-- For two equal resistances in series, the relative change of the total resistance is, to first order, half the relative change of one resistance when the other is held fixed. -/
theorem relative_sensitivity_of_series_resistance_eq_half (p2 : ℝ) (hp2 : 0 < p2) :
    p2 * deriv (fun p1 ↦ log (p1 + p2)) p2 = 1 / 2 := by
  have hder : HasDerivAt (fun p1 ↦ log (p1 + p2)) _ p2 :=
    ((hasDerivAt_id' _).add_const p2).log (by positivity)
  rw [hder.deriv]
  field_simp
  ring

end TwoRingsInSeriesAsA
